import Mathlib

/-!
# Oxygen-atom demand and ligand removal in plasma atomic layer deposition

In plasma atomic layer deposition, O atoms, the sole oxidant, replace each singly bonded, oxygen-free surface ligand by an OH group, releasing CO₂, H₂O and N₂. The ligand has x carbon atoms, y hydrogen atoms and some nitrogen. Its atoms' oxidation numbers add up to −1 initially and 4x + y finally. Each O atom accepts two electrons, and ν denotes the O atoms consumed per ligand.

In a rate model, θ is the fraction of ligands remaining, an arriving O atom is taken up with probability sp·θ, and one ligand disappears per ν atoms taken up. Here tt is the plasma time, sp the uptake probability on the fully covered surface, flx the constant incident O-atom flux, and dem the oxygen demand per unit area: ν times the initial number of ligands per unit area.
-/

open Real

namespace OxygenAtomDemandAndLigandRemoval

/-- Half the rise in the summed oxidation numbers of the ligand's atoms, from −1 to 4x + y, equals 2x + (y + 1)/2, the number of O atoms consumed per ligand. -/
theorem half_oxidation_number_change_eq_oxygen_demand (x y : ℝ) (hx : 0 < x) (hy : 0 < y) :
    (4 * x + y - (-1)) / 2 = 2 * x + (y + 1) / 2 := by
  ring

/-- The remaining ligand fraction θ = exp(−sp·tt·flx/dem) satisfies the rate equation dem·dθ/d(tt) = −sp·flx·θ. -/
theorem exponential_ligand_fraction_solves_rate_equation (tt sp flx dem : ℝ) (htt : 0 < tt) (hsp : 0 < sp) (hflx : 0 < flx) (hdem : 0 < dem) :
    dem * deriv (fun tt ↦ exp ((-sp) * tt * flx / dem)) tt = (-sp) * flx * exp ((-sp) * tt * flx / dem) := by
  have hder : HasDerivAt (fun tt ↦ exp ((-sp) * tt * flx / dem)) _ tt :=
    ((((hasDerivAt_id' _).const_mul (-sp)).mul_const flx).div_const dem).exp
  rw [hder.deriv]
  field_simp

end OxygenAtomDemandAndLigandRemoval
